import Mathlib

/-!
# Algebra and calculus steps for a regularised, damped Kohn–Sham iteration

A damped Kohn–Sham loop on a lattice minimises G(ρ) = F_ε(ρ) + ⟨v_ext,ρ⟩, where F_ε(ρ) = min over σ of [F(σ) + ‖ρ−σ‖²/(2ε)] regularises the density functional F; e = ε > 0. At one site, q is a density, r a trial density, u a potential, and w the component of ∇F_ε.

With residual g = ∇G and search direction d, set m = −⟨g,d⟩, n2 = ‖d‖², z = ‖g‖; t is the damping, and Dd = √2·N bounds distances between N-electron densities. Taken as given: a step t·d changes G by at most −t·m + t²·n2/(2e), m ≥ e·z², and ‖d‖ ≤ Dd + e·z.

In the last theorem, two electrons on a four-site ring (hopping −1, alternating potentials (a ± bb)/2) have ground-state energy a − √(m + bb²); there m is 8 with hard-core repulsion, 16 without interaction.
-/

open Real

namespace AlgebraAndCalculusStepsForA

/-- At one site, the quadratic penalty between the shifted density q − e·u and the trial density r equals the penalty between q and r, plus the potential term u·(r − q), plus e·u²/2. -/
theorem regularisation_penalty_at_shifted_density (e q r u : ℝ) (he : 0 < e) :
    (q - e * u - r) ^ 2 / (2 * e) = (r - q) ^ 2 / (2 * e) + u * (r - q) + e * u ^ 2 / 2 := by
  field_simp
  ring

/-- At one site with external potential u, the term e·w²/2 plus the potential energy of the shifted density q + e·w equals u·q + e·(w + u)²/2 − e·u²/2. Here w + u is the component of the residual. -/
theorem regularised_energy_complete_square (e q u w : ℝ) (he : 0 < e) :
    e * w ^ 2 / 2 + u * (q + e * w) = u * q + e * (w + u) ^ 2 / 2 - e * u ^ 2 / 2 := by
  ring

/-- At the damping t = e·m/n2, the derivative with respect to t of the quadratic term t²·n2/(2e) in the bound on the energy change equals m, the negative of the slope of the linear term. -/
theorem quadratic_term_slope_at_optimal_damping (e m n2 : ℝ) (he : 0 < e) (hm : 0 < m) (hn2 : 0 < n2) :
    deriv (fun t ↦ t ^ 2 * n2 / (2 * e)) (e * m / n2) = m := by
  have hder : HasDerivAt (fun t ↦ t ^ 2 * n2 / (2 * e)) _ (e * m / n2) :=
    (((hasDerivAt_id' _).fun_pow 2).mul_const n2).div_const (2 * e)
  rw [hder.deriv]
  grind

/-- At the damping t = e·m/n2, the parabola −t·m + t²·n2/(2e) that bounds the energy change has the value −e·m²/(2·n2). -/
theorem parabolic_bound_at_optimal_damping (e m n2 : ℝ) (he : 0 < e) (hm : 0 < m) (hn2 : 0 < n2) :
    (-(e * m / n2)) * m + (e * m / n2) ^ 2 * n2 / (2 * e) = (-e) * m ^ 2 / (2 * n2) := by
  field_simp
  ring

/-- Inserting e·z² for m and (Dd + e·z)² for n2 in the guaranteed energy drop e·m²/(2·n2) gives e³z⁴/(2(Dd + e·z)²). -/
theorem guaranteed_drop_with_bounds_inserted (e z Dd : ℝ) (he : 0 < e) (hz : 0 < z) (hDd : 0 < Dd) :
    e * (e * z ^ 2) ^ 2 / (2 * (Dd + e * z) ^ 2) = e ^ 3 * z ^ 4 / (2 * (Dd + e * z) ^ 2) := by
  ring

/-- For z > 0, the derivative of the drop bound e³z⁴/(2(Dd + e·z)²) with respect to the residual norm z is e³z³(2·Dd + e·z)/(Dd + e·z)³. -/
theorem drop_bound_derivative_in_residual_norm (e z Dd : ℝ) (he : 0 < e) (hz : 0 < z) (hDd : 0 < Dd) :
    deriv (fun z ↦ e ^ 3 * z ^ 4 / (2 * (Dd + e * z) ^ 2)) z = e ^ 3 * z ^ 3 * (2 * Dd + e * z) / (Dd + e * z) ^ 3 := by
  have hder : HasDerivAt (fun z ↦ e ^ 3 * z ^ 4 / (2 * (Dd + e * z) ^ 2)) _ z :=
    (((hasDerivAt_id' _).fun_pow 4).const_mul (e ^ 3)).fun_div (((((hasDerivAt_id' _).const_mul e).const_add Dd).fun_pow 2).const_mul 2) (by positivity)
  rw [hder.deriv]
  field_simp
  ring

/-- The term −√(m + bb²) of the ring's ground-state energy has derivative −bb/√(m + bb²) with respect to bb, the potential difference between odd and even sites. -/
theorem ring_energy_derivative_in_alternating_potential (m bb : ℝ) (hm : 0 < m) (hne : √(m + bb ^ 2) ≠ 0) :
    deriv (fun bb ↦ -√(m + bb ^ 2)) bb = (-bb) / √(m + bb ^ 2) := by
  have hder : HasDerivAt (fun bb ↦ -√(m + bb ^ 2)) _ bb :=
    ((((hasDerivAt_id' _).fun_pow 2).const_add m).sqrt (by positivity)).fun_neg
  rw [hder.deriv]
  ring

end AlgebraAndCalculusStepsForA
